import Mathlib

/-!
# Shear flow in molten solder under a moving chip pad: momentum and velocity gradient

A chip moves sideways on molten solder joints above a resting substrate. The solder, of density ρ and viscosity μ, is modelled as a Newtonian layer in parallel shear flow without lateral pressure gradient; t is time and y the distance from the moving pad.

For pad velocity U cos(wt), with amplitude U and angular frequency w, d = √(2μ/(ρw)) is the Stokes layer thickness. In a joint much taller than d, the periodic velocity is U exp(−y/d) cos(wt − y/d). Its integral over y ≥ 0, (dU/2)(cos wt + sin wt), is the solder's momentum divided by density and pad area.

For joint height H and pad motion proportional to exp(st), the solder velocity divided by the pad velocity is sinh(q(H − y))/sinh(qH), where q = √(ρs/μ). These flow expressions are taken as given. In the theorems, t, d, w, U, q and H are positive reals.
-/

open Real

namespace ShearFlowInMoltenSolderUnder

/-- The Stokes layer's momentum divided by density and pad area, (dU/2)(cos wt + sin wt), has time derivative (wd/2) U (cos wt − sin wt). -/
theorem stokes_layer_momentum_rate (t d w U : ℝ) (ht : 0 < t) (hd : 0 < d) (hw : 0 < w) (hU : 0 < U) :
    deriv (fun t ↦ d * U / 2 * (cos (w * t) + sin (w * t))) t = w * d / 2 * U * (cos (w * t) - sin (w * t)) := by
  have hder : HasDerivAt (fun t ↦ d * U / 2 * (cos (w * t) + sin (w * t))) _ t :=
    (((hasDerivAt_id' _).const_mul w).cos.fun_add ((hasDerivAt_id' _).const_mul w).sin).const_mul (d * U / 2)
  rw [hder.deriv]
  ring

/-- For real q > 0, minus the y-derivative of the normalized velocity profile sinh(q(H − y))/sinh(qH) at the moving pad, y = 0, equals q coth(qH). -/
theorem negative_velocity_gradient_at_pad_eq_q_coth (q H : ℝ) (hq : 0 < q) (hH : 0 < H) :
    -deriv (fun y ↦ sinh (q * (H - y)) / sinh (q * H)) 0 = q * cosh (q * H) / sinh (q * H) := by
  have hder : HasDerivAt (fun y ↦ sinh (q * (H - y)) / sinh (q * H)) _ 0 :=
    (((hasDerivAt_id' _).const_sub H).const_mul q).sinh.div_const (sinh (q * H))
  rw [hder.deriv]
  ring

end ShearFlowInMoltenSolderUnder
